import Mathlib

/-!
# Series resistance and the curvature jump of a transistor's drain current at zero bias

A symmetric n-channel transistor with velocity-saturated drift carries the current I = gs·Vc/(1 + |Vc|/Vs) at channel voltage Vc. Here gs is the zero-bias channel conductance, Vs is saturation velocity times channel length divided by mobility, Us is the gate overdrive referred to the midpoint of the terminal potentials, and vv = |Vc|.

Linear source and drain resistances R_S and R_D, with sum R, give r = gs·R. At terminal voltage V = 0, the curvature d²I/dV² jumps by Δ = −4gs/(Vs(1 + r)³); this formula and the current law are taken as given. Unequal resistances multiply the overdrive, and hence the current law, by 1 − d·jj, where jj = I/(gs·Vs) and d = gs·Vs·(R_S − R_D)/(2Us).

The variable x is the channel voltage in drain_current_slope_at_positive_voltage and the resistance R in curvature_jump_derivative_at_zero_resistance.
-/

open Real

namespace SeriesResistanceAndTheCurvatureJump

/-- At positive channel voltage x, the derivative of the drain current gs·x/(1 + x/Vs) with respect to x is gs/(1 + x/Vs)². -/
theorem drain_current_slope_at_positive_voltage (x Vs gs : ℝ) (hx : 0 < x) (hVs : 0 < Vs) (hgs : 0 < gs) :
    deriv (fun x ↦ gs * x / (1 + x / Vs)) x = gs / (1 + x / Vs) ^ 2 := by
  have hder : HasDerivAt (fun x ↦ gs * x / (1 + x / Vs)) _ x :=
    ((hasDerivAt_id' _).const_mul gs).fun_div (((hasDerivAt_id' _).div_const Vs).const_add 1) (by positivity)
  rw [hder.deriv]
  ring

/-- The smallest channel charge relative to its midpoint value, 1 − vv/(2Us), minus the normalised current magnitude vv/(Vs + vv), equals (2Us − vv(1 + vv/Vs))/(2Us(1 + vv/Vs)). -/
theorem saturation_current_margin_as_single_fraction (Us vv Vs : ℝ) (hUs : 0 < Us) (hvv : 0 < vv) (hVs : 0 < Vs) :
    1 - vv / (2 * Us) - vv / (Vs + vv) = (2 * Us - vv * (1 + vv / Vs)) / (2 * Us * (1 + vv / Vs)) := by
  field_simp
  ring

/-- For r > 0, the factor 1/(1 + r)³ by which series resistance multiplies the curvature jump equals 1 − 3r plus the remainder r²(6 + 8r + 3r²)/(1 + r)³. -/
theorem jump_factor_eq_first_order_plus_remainder (r : ℝ) (hr : 0 < r) :
    1 / (1 + r) ^ 3 = 1 - 3 * r + r ^ 2 * (6 + 8 * r + 3 * r ^ 2) / (1 + r) ^ 3 := by
  field_simp
  ring

/-- The derivative of the curvature jump −4gs/(Vs(1 + gs·x)³) with respect to the series resistance x is 12gs²/Vs at x = 0. -/
theorem curvature_jump_derivative_at_zero_resistance (Vs gs : ℝ) (hVs : 0 < Vs) (hgs : 0 < gs) (hne : Vs * (1 + gs * 0) ^ 3 ≠ 0) :
    deriv (fun x ↦ (-4) * gs / (Vs * (1 + gs * x) ^ 3)) 0 = 12 * gs ^ 2 / Vs := by
  have hder : HasDerivAt (fun x ↦ (-4) * gs / (Vs * (1 + gs * x) ^ 3)) _ 0 :=
    (hasDerivAt_const _ ((-4) * gs)).fun_div (((((hasDerivAt_id' _).const_mul gs).const_add 1).fun_pow 3).const_mul Vs) (by positivity)
  rw [hder.deriv]
  field_simp
  ring

/-- For positive normalised current jj and positive imbalance d, with nonzero denominators, v = jj/(1 − d·jj − jj) satisfies (1 − d·jj)·v/(1 + v) = jj. This is the positive-voltage form of the current law with unequal resistances, with v standing for Vc/Vs. -/
theorem channel_voltage_solves_unequal_resistance_equation (jj d : ℝ) (hjj : 0 < jj) (hd : 0 < d) (hne : 1 + jj / (1 - d * jj - jj) ≠ 0)
    (hne1 : 1 - d * jj - jj ≠ 0) :
    (1 - d * jj) * (jj / (1 - d * jj - jj)) / (1 + jj / (1 - d * jj - jj)) = jj := by
  grind

end SeriesResistanceAndTheCurvatureJump
